import Mathlib

/-!
# Temperature-jump resistance of a gas gap between a susceptor and a wafer

An ideal gas at rest conducts heat steadily between parallel planes, a susceptor (1) and a wafer (2). We work to first order in the relative temperature difference and assume that arriving molecules have the Chapman–Enskog distribution of the interior. Fourier's law and a temperature jump at each wall then give the conductance per unit area ks/(ds + G1 + G2), taken here as given.

Here ks is the thermal conductivity, ds the gap width, and b1, b2 the walls' thermal accommodation coefficients. G1, G2 are the jump distances, (ks/Hs)(1/b − 1/2) for a wall with coefficient b. Hs is the collisionless conductance per unit area between fully accommodating walls; it equals Cs·ps, with ps the pressure and Cs independent of pressure. hofp is the two-jump conductance at pressure ps, and bfit is an effective accommodation coefficient in a formula omitting the wafer's jump.
-/

open Real

namespace TemperatureJumpResistanceOfAGas

/-- The resistance of the gap with a temperature jump at each wall equals the conduction resistance ds/ks of the gas layer plus the free-molecular resistance (1/b1 + 1/b2 − 1)/Hs. -/
theorem gap_resistance_eq_conduction_plus_free_molecular (ks ds Hs b1 b2 G1 G2 : ℝ) (hks : 0 < ks) (hds : 0 < ds) (hHs : 0 < Hs) (hb1 : 0 < b1)
    (hb2 : 0 < b2) (eG1 : G1 = ks / Hs * (1 / b1 - 1 / 2))
    (eG2 : G2 = ks / Hs * (1 / b2 - 1 / 2)) :
    (ds + G1 + G2) / ks = ds / ks + (1 / b1 + 1 / b2 - 1) / Hs := by
  subst eG2 eG1
  field_simp
  ring

/-- With the effective accommodation coefficient given by 1/bfit = 1/b1 + 1/b2 − 1/2, the formula with a jump at only one wall gives the two-jump conductance hofp at any positive pressure, provided the denominators are nonzero. -/
theorem one_jump_conductance_with_effective_accommodation_eq_two_jump (ks ds ps Cs b1 b2 bfit hofp : ℝ) (hks : 0 < ks) (hds : 0 < ds) (hps : 0 < ps)
    (hCs : 0 < Cs) (hb1 : 0 < b1) (hb2 : 0 < b2) (hne : 1 / b1 + 1 / b2 - 1 / 2 ≠ 0)
    (hne1 : ds + ks * (1 / b1 - 1 / 2) / (Cs * ps) + ks * (1 / b2 - 1 / 2) / (Cs * ps) ≠ 0)
    (hne2 : ds + ks * (1 / bfit - 1 / 2) / (Cs * ps) ≠ 0) (hne3 : bfit ≠ 0)
    (ebfit : bfit = 1 / (1 / b1 + 1 / b2 - 1 / 2))
    (ehofp : hofp = ks / (ds + ks * (1 / b1 - 1 / 2) / (Cs * ps) + ks * (1 / b2 - 1 / 2) / (Cs * ps))) :
    ks / (ds + ks * (1 / bfit - 1 / 2) / (Cs * ps)) = hofp := by
  subst ehofp ebfit
  field_simp
  ring

end TemperatureJumpResistanceOfAGas
